import Mathlib

/-!
# Precursor depletion over a rotating wafer: the static profile and its linear term

A film grows on a wafer in a steady plug flow of gas. The position along the flow is x, measured from the wafer centre, qf is the constant volume flow per unit width, and ks is the uniform surface rate constant. Wafer and susceptor consume precursor at the rate ks·C per unit area, so the concentration C obeys the balance qf·dC/dx = −ks·C. The growth rate is proportional to C, and its static profile relative to the centre is exp(−x/L), with decay length L = qf/ks.

The wafer rotates about its centre, and rotation is assumed to leave this profile unchanged in the reactor frame. A wafer point at radius r, at the instantaneous angle th from the flow direction, sits at x = r·cos(th). With the dimensionless radius u = r/L, its growth rate relative to the centre is exp(−u·cos(th)).
-/

open Real

namespace PrecursorDepletionOverARotatingWafer

/-- For positive qf and ks, the relative concentration profile exp(−x·ks/qf) satisfies the precursor balance at every x: qf times its derivative with respect to x equals −ks times the profile. -/
theorem exponential_profile_satisfies_precursor_balance (qf ks x : ℝ) (hqf : 0 < qf) (hks : 0 < ks) :
    qf * deriv (fun x ↦ exp ((-x) * ks / qf)) x = (-ks) * exp ((-x) * ks / qf) := by
  have hder : HasDerivAt (fun x ↦ exp ((-x) * ks / qf)) _ x :=
    (((hasDerivAt_id' _).fun_neg.mul_const ks).div_const qf).exp
  rw [hder.deriv]
  field_simp

/-- At a fixed angle th, the derivative of the relative growth rate exp(−u·cos(th)) with respect to the dimensionless radius u, taken at u = 0, is −cos(th). -/
theorem relative_growth_rate_linear_coefficient_eq_neg_cos (th : ℝ) :
    deriv (fun u ↦ exp ((-u) * cos th)) 0 = -cos th := by
  have hder : HasDerivAt (fun u ↦ exp ((-u) * cos th)) _ 0 :=
    ((hasDerivAt_id' _).fun_neg.mul_const (cos th)).exp
  rw [hder.deriv]
  norm_num

end PrecursorDepletionOverARotatingWafer
